import Mathlib

/-!
# Work of forming a crystal nucleus in an undercooled melt

A spherical crystal nucleus forms in the bulk of a pure, undercooled melt at constant temperature and pressure. The crystal is incompressible and free of shear stress, and its interface energy is isotropic and independent of curvature. The work of forming a nucleus of radius r is 4π·gs·r² − (4π/3)·D·r³, where D is the driving force: the chemical potential of the melt minus that of the crystal, divided by the crystal's volume per atom. The critical radius is 2·gs/D.

gs is the crystal–melt interface energy per area, Ls the latent heat of melting per volume of crystal, Ts the melting temperature at a flat interface, and y the undercooling, Ts minus the melt temperature. D is written either as Ds or, to leading order in the undercooling, as Ls·y/Ts. w is the radius of the nucleus divided by the critical radius.
-/

open Real

namespace WorkOfFormingACrystalNucleus

/-- With the driving force Ls·y/Ts, a nucleus of the critical radius 2·gs·Ts/(Ls·y) has the work of formation 16π·gs³·Ts²/(3·Ls²·y²). -/
theorem nucleation_work_at_critical_radius (gs Ls Ts y : ℝ) (hgs : 0 < gs) (hLs : 0 < Ls) (hTs : 0 < Ts) (hy : 0 < y) :
    4 * π * gs * (2 * gs * Ts / (Ls * y)) ^ 2 - 4 * π * (Ls * y / Ts) * (2 * gs * Ts / (Ls * y)) ^ 3 / 3 = 16 * π * gs ^ 3 * Ts ^ 2 / (3 * Ls ^ 2 * y ^ 2) := by
  field_simp
  ring

/-- A nucleus with w times the critical radius 2·gs/Ds has a work of formation of 3w² − 2w³ times 16π·gs³/(3·Ds²). -/
theorem nucleation_work_in_terms_of_reduced_radius (gs Ds w : ℝ) (hgs : 0 < gs) (hDs : 0 < Ds) (hw : 0 < w) :
    4 * π * gs * (2 * gs * w / Ds) ^ 2 - 4 * π * Ds * (2 * gs * w / Ds) ^ 3 / 3 = (3 * w ^ 2 - 2 * w ^ 3) * 16 * π * gs ^ 3 / (3 * Ds ^ 2) := by
  field_simp
  ring

end WorkOfFormingACrystalNucleus
